import Mathlib

/-!
# Algebraic steps in the energy of a quantised vortex in a Bose gas

Bosons of mass m share one wave function ψ at zero temperature and repel through a contact interaction of strength g. The vortex-free number density is n, hb is ħ, and the healing length ξ obeys ξ² = ħ²/(2mgn). A straight vortex with q quanta in a cylinder has ψ = √n f(x) exp(iqφ), where x = r/ξ and r is the distance from the axis. Its dimensionless excess energy per length at fixed chemical potential is ∫[f′² + q²f²/x² + (1 − f²)²/2] x dx, with f′ = df/dx. The symbol rho is the relative density f², and W is its coefficient in the bracket, for example q²/x². For q = 1, a trial profile is given by f² = t(sg + bb·t)/D, where t = x², D = 1 + (sg + bb)t + bb·t², and sg and bb are positive parameters.
-/

open Real

namespace AlgebraicStepsInTheEnergyOf

/-- For positive n, g, m and ħ, the interaction energy density gn²/2 times the squared healing length ħ²/(2mgn) equals ħ²n/(4m). -/
theorem interaction_energy_density_times_healing_length_sq (n g m hb : ℝ) (hn : 0 < n) (hg : 0 < g) (hm : 0 < m) (hhb : 0 < hb) :
    g * n ^ 2 / 2 * (hb ^ 2 / (2 * m * g * n)) = hb ^ 2 * n / (4 * m) := by
  field_simp
  ring

/-- For positive relative density rho and positive W, the energy terms W·rho + (1 − rho)²/2 equal W − W²/2 plus half the square of rho − 1 + W. -/
theorem vortex_energy_terms_complete_square (rho W : ℝ) (hrho : 0 < rho) (hW : 0 < W) :
    W * rho + (1 - rho) ^ 2 / 2 = W - W ^ 2 / 2 + (rho - 1 + W) ^ 2 / 2 := by
  ring

/-- For positive t, sg and bb, the derivative of the trial relative density t(sg + bb·t)/D with respect to the squared scaled radius t is (sg + 2·bb·t + bb²·t²)/D², where D = 1 + (sg + bb)t + bb·t². -/
theorem trial_density_derivative_in_squared_radius (t sg bb : ℝ) (ht : 0 < t) (hsg : 0 < sg) (hbb : 0 < bb) :
    deriv (fun t ↦ t * (sg + bb * t) / (1 + (sg + bb) * t + bb * t ^ 2)) t = (sg + 2 * bb * t + bb ^ 2 * t ^ 2) / (1 + (sg + bb) * t + bb * t ^ 2) ^ 2 := by
  have hder : HasDerivAt (fun t ↦ t * (sg + bb * t) / (1 + (sg + bb) * t + bb * t ^ 2)) _ t :=
    ((hasDerivAt_id' _).fun_mul (((hasDerivAt_id' _).const_mul bb).const_add sg)).fun_div ((((hasDerivAt_id' _).const_mul (sg + bb)).const_add 1).fun_add (((hasDerivAt_id' _).fun_pow 2).const_mul bb)) (by positivity)
  rw [hder.deriv]
  ring

end AlgebraicStepsInTheEnergyOf
